import Mathlib

/-!
# Growth of a nanowire fed by adatoms from its sidewalls

An InAs wire of constant radius R grows under a gold particle, fed only by indium adatoms diffusing along its sidewall. The base reflects adatoms and the particle is a perfect sink. Lw is the wire length, z the height above the base, Df the diffusion coefficient, Js the rate per sidewall area at which adatoms are created, and ld = √(Df·τ) the diffusion length, with τ the lifetime against desorption. The adatom density is first taken as quasi-steady.

With Ω the volume added per adatom and T = R/(2Ω·Js), sg is time divided by T, and a and ellf are the initial and current lengths divided by ld.

For a long wire growing steadily beyond the quasi-steady limit, ep = τ/T, y is the distance below the tip divided by ld, and kk is the growth speed divided by ld/T. The density is then in units of Js·τ.
-/

open Real

namespace GrowthOfANanowireFedBy

/-- The quasi-steady adatom density has zero gradient at the base of the wire, as a reflecting base requires. -/
theorem density_gradient_zero_at_base (Lw ld Df Js : ℝ) (hLw : 0 < Lw) (hld : 0 < ld) (hDf : 0 < Df) (hJs : 0 < Js) :
    deriv (fun z ↦ Js * ld ^ 2 / Df * (1 - cosh (z / ld) / cosh (Lw / ld))) 0 = 0 := by
  have hder : HasDerivAt (fun z ↦ Js * ld ^ 2 / Df * (1 - cosh (z / ld) / cosh (Lw / ld))) _ 0 :=
    ((((hasDerivAt_id' _).div_const ld).cosh.div_const (cosh (Lw / ld))).const_sub 1).const_mul (Js * ld ^ 2 / Df)
  rw [hder.deriv]
  norm_num

/-- The quasi-steady adatom density vanishes at the tip, as a perfect sink requires. -/
theorem density_zero_at_tip (Lw ld Df Js : ℝ) (hLw : 0 < Lw) (hld : 0 < ld) (hDf : 0 < Df) (hJs : 0 < Js) :
    Js * ld ^ 2 / Df * (1 - cosh (Lw / ld) / cosh (Lw / ld)) = 0 := by
  field_simp
  ring

/-- For the quasi-steady density, the diffusion flux of adatoms at the tip, directed towards the gold particle, is Js·ld·tanh(Lw/ld). -/
theorem adatom_flux_into_tip (Lw ld Df Js : ℝ) (hLw : 0 < Lw) (hld : 0 < ld) (hDf : 0 < Df) (hJs : 0 < Js) :
    (-Df) * deriv (fun z ↦ Js * ld ^ 2 / Df * (1 - cosh (z / ld) / cosh (Lw / ld))) Lw = Js * ld * tanh (Lw / ld) := by
  have hder : HasDerivAt (fun z ↦ Js * ld ^ 2 / Df * (1 - cosh (z / ld) / cosh (Lw / ld))) _ Lw :=
    ((((hasDerivAt_id' _).div_const ld).cosh.div_const (cosh (Lw / ld))).const_sub 1).const_mul (Js * ld ^ 2 / Df)
  rw [hder.deriv]
  rw [Real.tanh_eq_sinh_div_cosh]
  field_simp

/-- If the scaled length follows arsinh(sinh a · exp sg), its derivative with respect to the scaled time sg is tanh ellf. -/
theorem scaled_growth_rate_eq_tanh_length (a sg ellf : ℝ) (ha : 0 < a) (hsg : 0 < sg) (eellf : ellf = arsinh (sinh a * exp sg)) :
    deriv (fun sg ↦ arsinh (sinh a * exp sg)) sg = tanh ellf := by
  subst eellf
  have hder : HasDerivAt (fun sg ↦ arsinh (sinh a * exp sg)) _ sg :=
    ((hasDerivAt_id' _).exp.const_mul (sinh a)).arsinh
  rw [hder.deriv]
  simp
  ring

/-- The scaled density profile 1 − exp(−y/√(1 + ep)) has the gradient kk = 1/√(1 + ep) with respect to y at the tip. -/
theorem moving_profile_gradient_at_tip_eq_speed (ep kk : ℝ) (hep : 0 < ep) (ekk : kk = 1 / √(1 + ep)) :
    deriv (fun y ↦ 1 - exp ((-(1 / √(1 + ep))) * y)) 0 = kk := by
  subst ekk
  have hder : HasDerivAt (fun y ↦ 1 - exp ((-(1 / √(1 + ep))) * y)) _ 0 :=
    ((hasDerivAt_id' _).const_mul (-(1 / √(1 + ep)))).exp.const_sub 1
  rw [hder.deriv]
  norm_num

end GrowthOfANanowireFedBy
